import Mathlib

/-!
# Averaged and spin–orbit parts of a j-dependent potential

One electron with orbital quantum number lq (l in formulas) moves in a potential that takes, at a given radius, the value Vp on states with j = l + ½ and Vm on states with j = l − ½. Angular momenta are in units of ħ, so j² = l(l+1) + ¾ + 2 l·s. The eigenvalues of l·s are taken as given: lamp = l/2 on the 2l+2 states with j = l + ½, and lamm = −(l+1)/2 on the 2l states with j = l − ½. The potential is rewritten as Vav + Vso l·s, with the averaged potential Vav = ((l+1)Vp + l Vm)/(2l+1) and the spin–orbit coefficient Vso = 2(Vp − Vm)/(2l+1). Uq is an arbitrary spin-independent potential at the same radius. The theorems are algebraic identities between real numbers, with lq > 0.
-/

open Real

namespace AveragedAndSpinOrbitPartsOf

/-- For the eigenvalue l/2 of l·s, the value l(l+1) + ¾ + 2 l·s of j² equals (l + ½)(l + 3/2), which is j(j+1) for j = l + ½. -/
theorem j_squared_at_upper_eigenvalue (lq lamp : ℝ) (hlq : 0 < lq) (elamp : lamp = lq / 2) :
    lq * (lq + 1) + 3 / 4 + 2 * lamp = (lq + 1 / 2) * (lq + 3 / 2) := by
  subst elamp
  ring

/-- For the eigenvalue −(l+1)/2 of l·s, the value l(l+1) + ¾ + 2 l·s of j² equals (l − ½)(l + ½), which is j(j+1) for j = l − ½. -/
theorem j_squared_at_lower_eigenvalue (lq lamm : ℝ) (hlq : 0 < lq) (elamm : lamm = (-(lq + 1)) / 2) :
    lq * (lq + 1) + 3 / 4 + 2 * lamm = (lq - 1 / 2) * (lq + 1 / 2) := by
  subst elamm
  ring

/-- At the eigenvalue l/2 of l·s, Vav + Vso l·s equals the potential Vp of the states with j = l + ½. -/
theorem decomposition_recovers_upper_j_potential (lq Vp Vm Vav Vso lamp : ℝ) (hlq : 0 < lq)
    (eVav : Vav = ((lq + 1) * Vp + lq * Vm) / (2 * lq + 1))
    (eVso : Vso = 2 * (Vp - Vm) / (2 * lq + 1)) (elamp : lamp = lq / 2) :
    Vav + lamp * Vso = Vp := by
  subst elamp eVso eVav
  field_simp
  ring

/-- At the eigenvalue −(l+1)/2 of l·s, Vav + Vso l·s equals the potential Vm of the states with j = l − ½. -/
theorem decomposition_recovers_lower_j_potential (lq Vp Vm Vav Vso lamm : ℝ) (hlq : 0 < lq)
    (eVav : Vav = ((lq + 1) * Vp + lq * Vm) / (2 * lq + 1))
    (eVso : Vso = 2 * (Vp - Vm) / (2 * lq + 1)) (elamm : lamm = (-(lq + 1)) / 2) :
    Vav + lamm * Vso = Vm := by
  subst elamm eVso eVav
  field_simp
  ring

/-- The two eigenvalues of l·s, multiplied by their multiplicities 2l+2 and 2l, are equal and opposite, so their contributions to the trace of l·s cancel. -/
theorem weighted_eigenvalues_cancel (lq lamm lamp : ℝ) (hlq : 0 < lq) (elamm : lamm = (-(lq + 1)) / 2)
    (elamp : lamp = lq / 2) :
    (2 * lq + 2) * lamp = (-2) * lq * lamm := by
  subst elamp elamm
  ring

/-- The squared eigenvalues of l·s, summed with the multiplicities 2l+2 and 2l as in the trace of (l·s)², give l(l+1)(2l+1)/2. -/
theorem weighted_sum_of_squared_eigenvalues (lq lamm lamp : ℝ) (hlq : 0 < lq) (elamm : lamm = (-(lq + 1)) / 2)
    (elamp : lamp = lq / 2) :
    (2 * lq + 2) * lamp ^ 2 + 2 * lq * lamm ^ 2 = lq * (lq + 1) * (2 * lq + 1) / 2 := by
  subst elamp elamm
  ring

/-- The squared deviations of Vp and Vm from a spin-independent potential Uq, summed with the multiplicities 2l+2 and 2l, equal 2(2l+1)(Vav − Uq)² plus the term ½ l(l+1)(2l+1) Vso², which does not depend on Uq. -/
theorem squared_deviation_from_spin_independent_potential (lq Vp Vm Uq Vav Vso : ℝ) (hlq : 0 < lq)
    (eVav : Vav = ((lq + 1) * Vp + lq * Vm) / (2 * lq + 1))
    (eVso : Vso = 2 * (Vp - Vm) / (2 * lq + 1)) :
    (2 * lq + 2) * (Vp - Uq) ^ 2 + 2 * lq * (Vm - Uq) ^ 2 = 2 * (2 * lq + 1) * (Vav - Uq) ^ 2 + lq * (lq + 1) * (2 * lq + 1) / 2 * Vso ^ 2 := by
  subst eVso eVav
  field_simp
  ring

/-- The unweighted mean of the two potentials Vp and Vm equals Vav − Vso/4. -/
theorem unweighted_mean_eq_average_sub_quarter_spin_orbit (lq Vp Vm Vav Vso : ℝ) (hlq : 0 < lq)
    (eVav : Vav = ((lq + 1) * Vp + lq * Vm) / (2 * lq + 1))
    (eVso : Vso = 2 * (Vp - Vm) / (2 * lq + 1)) :
    (Vp + Vm) / 2 = Vav - Vso / 4 := by
  subst eVso eVav
  field_simp
  ring

/-- The square of the eigenvalue of l·s for j = l + ½ minus the square of that for j = l − ½ equals −(2l+1)/4. -/
theorem difference_of_squared_eigenvalues (lq lamm lamp : ℝ) (hlq : 0 < lq) (elamm : lamm = (-(lq + 1)) / 2)
    (elamp : lamp = lq / 2) :
    lamp ^ 2 - lamm ^ 2 = (-(2 * lq + 1)) / 4 := by
  subst elamp elamm
  ring

/-- The mean of the squared eigenvalues of l·s, with weight (l+1)/(2l+1) for j = l + ½ and l/(2l+1) for j = l − ½, equals l(l+1)/4. -/
theorem weighted_mean_of_squared_eigenvalues (lq lamm lamp : ℝ) (hlq : 0 < lq) (elamm : lamm = (-(lq + 1)) / 2)
    (elamp : lamp = lq / 2) :
    ((lq + 1) * lamp ^ 2 + lq * lamm ^ 2) / (2 * lq + 1) = lq * (lq + 1) / 4 := by
  subst elamp elamm
  field_simp
  ring

end AveragedAndSpinOrbitPartsOf
